import Mathlib

/-!
# Suppression of silicon growth by phosphorus: pressure dependence and the error of a wrong rate law

Silicon grows from silane while phosphine supplies phosphorus, which blocks a fraction θ of the surface sites. Phosphorus is randomly arranged and leaves only as P₂; both gases need two neighbouring free sites. The growth rate is R = R₀(1−θ)², where R₀ is the rate without phosphine. The steady balance is sF(1−θ)² = k_d·θ², with bare-surface sticking probability s, phosphine flux per site F (proportional to the phosphine pressure p), and phosphorus-atom loss constant k_d.

In the theorems, x = √(sF/k_d), and pp = x² = p/p* is the reduced phosphine pressure, p* being the pressure at which sF = k_d. The balance gives θ = x/(1+x) and R/R₀ = 1/(1+x)². A wrong balance, sF = k_d·θ², ignores that phosphorus blocks its own supply and gives the wrong rate R_w = R₀(1−x)².
-/

open Real

namespace SuppressionOfSiliconGrowthByPhosphorus

/-- For reduced phosphine pressure pp > 0, pp times the derivative of ln(R/R₀) = ln[1/(1+√pp)²] with respect to pp equals −√pp/(1+√pp). That is, the doubly logarithmic slope of growth rate against phosphine pressure is minus the steady coverage θ. -/
theorem log_log_slope_of_growth_rate_eq_neg_coverage (pp : ℝ) (hpp : 0 < pp) :
    pp * deriv (fun pp ↦ log (1 / (1 + √pp) ^ 2)) pp = (-√pp) / (1 + √pp) := by
  have hder : HasDerivAt (fun pp ↦ log (1 / (1 + √pp) ^ 2)) _ pp :=
    ((hasDerivAt_const _ 1).fun_div ((((hasDerivAt_id' _).sqrt (by positivity)).const_add 1).fun_pow 2) (by positivity)).log (by positivity)
  rw [hder.deriv]
  field_simp
  rw [Real.sq_sqrt (by positivity)]
  ring

/-- For x > 0, the ratio of the wrong to the correct growth rate, R_w/R = (1−x)²(1+x)², equals (1−x²)², where x² is the reduced phosphine pressure p/p*. -/
theorem wrong_to_correct_rate_ratio_eq_sq_one_sub_reduced_pressure (x : ℝ) (hx : 0 < x) :
    (1 - x) ^ 2 * (1 + x) ^ 2 = (1 - x ^ 2) ^ 2 := by
  ring

end SuppressionOfSiliconGrowthByPhosphorus
